import Mathlib

/-!
# Overshoot of program-verify with occasional double steps

A program-verify loop raises a cell's conductance in independent steps x and stops at the first read at or above the verify level; y is the overshoot. Reads are noise-free, without drift. A step is gs with probability 1 − ps and 2·gs with probability ps; s1, s2, s3 are the moments ⟨x⟩, ⟨x²⟩, ⟨x³⟩. Reachable conductances form a ladder of spacing gs, offset uniformly at random. For a distant start, qinf = ps/(1 + ps) is the probability of skipping the first rung at or above the verify level.

Two descriptions of a distant start are taken as given. The ladder model has mean overshoot gs·(1/2 + qinf), variance gs²·[1/12 + qinf·(1 − qinf)], and density (1 − qinf)/gs on [0, gs) and qinf/gs on [gs, 2·gs). The renewal formulas give mean s2/(2·s1), variance s3/(3·s1) − (s2/(2·s1))², and density P(x > y)/s1.
-/

open Real

namespace OvershootOfProgramVerifyWithOccasional

/-- For a distant start, the ladder model's mean overshoot gs·(1/2 + qinf) equals gs·(1 + 3·ps)/(2·(1 + ps)). -/
theorem ladder_mean_overshoot (ps gs qinf : ℝ) (hps : 0 < ps) (hgs : 0 < gs) (eqinf : qinf = ps / (1 + ps)) :
    gs * (1 / 2 + qinf) = gs * (1 + 3 * ps) / (2 * (1 + ps)) := by
  subst eqinf
  field_simp
  ring

/-- The skip term qinf·(1 − qinf) in the ladder model's overshoot variance equals ps/(1 + ps)². -/
theorem skip_variance_term (ps qinf : ℝ) (hps : 0 < ps) (eqinf : qinf = ps / (1 + ps)) :
    qinf * (1 - qinf) = ps / (1 + ps) ^ 2 := by
  subst eqinf
  field_simp
  ring

/-- The mean step is gs·(1 + ps). -/
theorem mean_step (ps gs s1 : ℝ) (hps : 0 < ps) (hgs : 0 < gs) (es1 : s1 = (1 - ps) * gs + ps * (2 * gs)) :
    s1 = gs * (1 + ps) := by
  subst es1
  ring

/-- The mean square of the step is gs²·(1 + 3·ps). -/
theorem step_second_moment (ps gs s2 : ℝ) (hps : 0 < ps) (hgs : 0 < gs)
    (es2 : s2 = (1 - ps) * gs ^ 2 + ps * (2 * gs) ^ 2) :
    s2 = gs ^ 2 * (1 + 3 * ps) := by
  subst es2
  ring

/-- The mean cube of the step is gs³·(1 + 7·ps). -/
theorem step_third_moment (ps gs s3 : ℝ) (hps : 0 < ps) (hgs : 0 < gs)
    (es3 : s3 = (1 - ps) * gs ^ 3 + ps * (2 * gs) ^ 3) :
    s3 = gs ^ 3 * (1 + 7 * ps) := by
  subst es3
  ring

/-- With the moments of the single and double steps, the renewal expression for the mean overshoot equals gs·(1 + 3·ps)/(2·(1 + ps)), the ladder model's value for a distant start. -/
theorem renewal_mean_overshoot (ps gs s1 s2 : ℝ) (hps : 0 < ps) (hgs : 0 < gs) (hne : 2 * s1 ≠ 0)
    (es1 : s1 = (1 - ps) * gs + ps * (2 * gs))
    (es2 : s2 = (1 - ps) * gs ^ 2 + ps * (2 * gs) ^ 2) :
    s2 / (2 * s1) = gs * (1 + 3 * ps) / (2 * (1 + ps)) := by
  subst es2 es1
  grind

/-- With the moments of the single and double steps, the renewal expression for the overshoot variance equals gs²·[1/12 + ps/(1 + ps)²]. -/
theorem renewal_overshoot_variance (ps gs s1 s2 s3 : ℝ) (hps : 0 < ps) (hgs : 0 < gs) (hne : 3 * s1 ≠ 0) (hne1 : 2 * s1 ≠ 0)
    (es1 : s1 = (1 - ps) * gs + ps * (2 * gs))
    (es2 : s2 = (1 - ps) * gs ^ 2 + ps * (2 * gs) ^ 2)
    (es3 : s3 = (1 - ps) * gs ^ 3 + ps * (2 * gs) ^ 3) :
    s3 / (3 * s1) - (s2 / (2 * s1)) ^ 2 = gs ^ 2 * (1 / 12 + ps / (1 + ps) ^ 2) := by
  subst es3 es2 es1
  grind

/-- The ladder model's density (1 − qinf)/gs for overshoots in [0, gs) equals the renewal value 1/s1. -/
theorem lower_level_densities_agree (ps gs qinf s1 : ℝ) (hps : 0 < ps) (hgs : 0 < gs) (hne : s1 ≠ 0)
    (eqinf : qinf = ps / (1 + ps)) (es1 : s1 = (1 - ps) * gs + ps * (2 * gs)) :
    (1 - qinf) / gs = 1 / s1 := by
  subst es1 eqinf
  grind

/-- The ladder model's density qinf/gs for overshoots in [gs, 2·gs) equals the renewal value ps/s1. -/
theorem upper_level_densities_agree (ps gs qinf s1 : ℝ) (hps : 0 < ps) (hgs : 0 < gs) (hne : s1 ≠ 0)
    (eqinf : qinf = ps / (1 + ps)) (es1 : s1 = (1 - ps) * gs + ps * (2 * gs)) :
    qinf / gs = ps / s1 := by
  subst es1 eqinf
  grind

end OvershootOfProgramVerifyWithOccasional
